import Mathlib

/-!
# Freezing a melt between silicon fins: arc length of the front and slope of a bent fin

A melt that completely wets long silicon fins freezes between them. In cross-section, with isotropic interfacial energy, the front at the mouth of a gap of width ds is a circular arc of half-angle phi. Its radius is r = ds/(2 sin phi) and its length is ds·phi/sin phi. The expression ds²(sin phi − phi cos phi)/(2 sin³ phi) is the derivative with respect to phi of the area bulging into the gap.

A fin between a frozen gap and a liquid gap bears a uniform pressure qs, the Gibbs energy decrease per volume of solid formed. The fin is treated as a thin elastic plate with small slopes, clamped at the floor, with height Hp and bending stiffness Dp. Its deflection at height z above the floor is taken as w(z) = qs·z²(6Hp² − 4Hp·z + z²)/(24Dp).
-/

open Real

namespace FreezingAMeltBetweenSiliconFins

/-- At fixed gap width ds > 0, for phi > 0 with sin phi ≠ 0, the derivative of the front's arc length with respect to phi equals the curvature 2 sin phi/ds times ds²(sin phi − phi cos phi)/(2 sin³ phi). -/
theorem front_arc_length_deriv_half_angle (phi ds : ℝ) (hphi : 0 < phi) (hds : 0 < ds) (hne : sin phi ≠ 0)
    (hne1 : 2 * (sin phi) ^ 3 ≠ 0) :
    deriv (fun phi ↦ ds * phi / sin phi) phi = 2 * sin phi / ds * ds ^ 2 * (sin phi - phi * cos phi) / (2 * (sin phi) ^ 3) := by
  have hder : HasDerivAt (fun phi ↦ ds * phi / sin phi) _ phi :=
    ((hasDerivAt_id' _).const_mul ds).fun_div (hasDerivAt_id' _).sin hne
  rw [hder.deriv]
  field_simp

/-- The deflection profile w(z) of the uniformly loaded fin has zero slope dw/dz at the floor, z = 0. -/
theorem fin_deflection_slope_zero_at_floor (qs Hp Dp : ℝ) (hqs : 0 < qs) (hHp : 0 < Hp) (hDp : 0 < Dp) :
    deriv (fun z ↦ qs * z ^ 2 * (6 * Hp ^ 2 - 4 * Hp * z + z ^ 2) / (24 * Dp)) 0 = 0 := by
  have hder : HasDerivAt (fun z ↦ qs * z ^ 2 * (6 * Hp ^ 2 - 4 * Hp * z + z ^ 2) / (24 * Dp)) _ 0 :=
    ((((hasDerivAt_id' _).fun_pow 2).const_mul qs).fun_mul ((((hasDerivAt_id' _).const_mul (4 * Hp)).const_sub (6 * Hp ^ 2)).fun_add ((hasDerivAt_id' _).fun_pow 2))).div_const (24 * Dp)
  rw [hder.deriv]
  ring

end FreezingAMeltBetweenSiliconFins
